import Mathlib

/-!
# Depletion fields of the vertical and lateral junctions in a RESURF layer

An n-type layer (e.g. GaN) with donor density Ns lies on a p-type buffer with acceptor density Ps and meets a p⁺ region at one end. Both reverse-biased junctions are abrupt and treated as independent one-dimensional problems; the lateral one is one-sided. Dopings are uniform, es is the constant permittivity (εᵣε₀), and qs is the elementary charge. Depleted material carries charge density qs·Ns in the layer and −qs·Ps in the buffer; undepleted material is field-free. Poisson's equation reads dE/dz = charge density/es.

For the vertical junction, z points downward with z = 0 at the junction. Depletion extends a distance xn into the layer and, by charge balance, Ns·xn/Ps into the buffer. For the lateral junction, z is the distance from the p⁺ boundary into the layer, and xl is the depletion width. Ns, Ps, es, qs, xn and xl are positive.
-/

open Real

namespace DepletionFieldsOfTheVerticalAnd

/-- The vertical field qs·Ns·(z + xn)/es in the depleted n layer has derivative qs·Ns/es with respect to z, as Poisson's equation requires for the charge density qs·Ns. -/
theorem vertical_field_in_layer_satisfies_poisson (Ns es qs xn z : ℝ) (hNs : 0 < Ns) (hes : 0 < es) (hqs : 0 < qs) (hxn : 0 < xn) :
    deriv (fun z ↦ qs * Ns * (z + xn) / es) z = qs * Ns / es := by
  have hder : HasDerivAt (fun z ↦ qs * Ns * (z + xn) / es) _ z :=
    (((hasDerivAt_id' _).add_const xn).const_mul (qs * Ns)).div_const es
  rw [hder.deriv]
  ring

/-- The vertical field qs·Ps·(Ns·xn/Ps − z)/es in the depleted buffer has derivative −qs·Ps/es with respect to z, as Poisson's equation requires for the charge density −qs·Ps. -/
theorem vertical_field_in_buffer_satisfies_poisson (Ns Ps es qs xn z : ℝ) (hNs : 0 < Ns) (hPs : 0 < Ps) (hes : 0 < es) (hqs : 0 < qs)
    (hxn : 0 < xn) :
    deriv (fun z ↦ qs * Ps * (Ns * xn / Ps - z) / es) z = (-qs) * Ps / es := by
  have hder : HasDerivAt (fun z ↦ qs * Ps * (Ns * xn / Ps - z) / es) _ z :=
    (((hasDerivAt_id' _).const_sub (Ns * xn / Ps)).const_mul (qs * Ps)).div_const es
  rw [hder.deriv]
  ring

/-- With the buffer depleted to the depth Ns·xn/Ps, the buffer-side field at the junction z = 0 equals qs·Ns·xn/es, the value on the layer side. -/
theorem vertical_fields_match_at_junction (Ns Ps es qs xn : ℝ) (hNs : 0 < Ns) (hPs : 0 < Ps) (hes : 0 < es) (hqs : 0 < qs)
    (hxn : 0 < xn) :
    qs * Ps * (Ns * xn / Ps - 0) / es = qs * Ns * xn / es := by
  field_simp
  ring

/-- The lateral field −qs·Ns·(xl − z)/es in the depleted n layer has derivative qs·Ns/es with respect to the distance z from the p⁺ boundary, as Poisson's equation requires for the charge density qs·Ns. -/
theorem lateral_field_satisfies_poisson (Ns es qs xl z : ℝ) (hNs : 0 < Ns) (hes : 0 < es) (hqs : 0 < qs) (hxl : 0 < xl) :
    deriv (fun z ↦ (-qs) * Ns * (xl - z) / es) z = qs * Ns / es := by
  have hder : HasDerivAt (fun z ↦ (-qs) * Ns * (xl - z) / es) _ z :=
    (((hasDerivAt_id' _).const_sub xl).const_mul ((-qs) * Ns)).div_const es
  rw [hder.deriv]
  ring

end DepletionFieldsOfTheVerticalAnd
